import Mathlib

/-!
# Compton edges in a light wave and in a static undulator

An electron of mass ms and energy E = g·ms (g ≫ 1, ħ=c=1) absorbs nn field quanta and emits a forward photon of energy ω′, the Compton edge. The field is a head-on, linearly polarised light wave (strength a, frequency w in the first theorem) or an infinite static undulator (strength a, wavenumber k_u, written x in the second theorem and w afterwards).

In the undulator the electron is spinless and semiclassical, with zero canonical transverse momentum; u1 = 1+a²/2 and u2 = 1+a²+3a⁴/8 are the period averages of μ = 1+a²cos²(k_u·z) and μ². With r = 1−ω′/E and r²g² ≫ 1+a², quasi-momentum conservation gives the edge condition

u1/(2g)·(1/r−1) + u2/(8g³)·(1/r³−1) = nn·k_u/ms.

For ω′ ≪ E, the second term lowers the edge by the fraction 3·u2/(4g²·u1). These relations are premises; the theorems verify algebraic steps.
-/

open Real

namespace ComptonEdgesInALightWave

/-- For a light wave of frequency w, the edge expression nn·w·Q²/(q² + 2·nn·w·Q), with light-front quasi-momentum Q = 2·g·ms and effective mass squared q² = ms²(1 + a²/2), equals 4·nn·g²·w/(1 + a²/2 + 4·nn·g·w/ms). -/
theorem light_wave_edge_in_terms_of_lorentz_factor (g w a nn ms : ℝ) (hg : 0 < g) (hw : 0 < w) (ha : 0 < a) (hnn : 0 < nn) (hms : 0 < ms) :
    nn * w * (2 * g * ms) ^ 2 / (ms ^ 2 * (1 + a ^ 2 / 2) + 2 * nn * w * (2 * g * ms)) = 4 * nn * g ^ 2 * w / (1 + a ^ 2 / 2 + 4 * nn * g * w / ms) := by
  field_simp
  ring

/-- Setting the frequency in the light-wave edge formula to half the undulator wavenumber x gives 2·nn·g²·x/(1 + a²/2 + 2·nn·g·x/ms). -/
theorem light_wave_edge_at_half_undulator_wavenumber (g a nn ms x : ℝ) (hg : 0 < g) (ha : 0 < a) (hnn : 0 < nn) (hms : 0 < ms) (hx : 0 < x) :
    4 * nn * g ^ 2 * (x / 2) / (1 + a ^ 2 / 2 + 4 * nn * g * (x / 2) / ms) = 2 * nn * g ^ 2 * x / (1 + a ^ 2 / 2 + 2 * nn * g * x / ms) := by
  ring

/-- For undulator wavenumber w, the edge ω′ = 2·nn·g²·w/(u1 + 2·nn·g·w/ms) satisfies the edge condition with only its first term kept, u1/(2g)·(1/r − 1) = nn·w/ms, where r = 1 − ω′/E is assumed nonzero. -/
theorem undulator_edge_solves_leading_order_condition (g w nn ms u1 : ℝ) (hg : 0 < g) (hw : 0 < w) (hnn : 0 < nn) (hms : 0 < ms) (hu1 : 0 < u1)
    (hne : 1 - 2 * nn * g ^ 2 * w / (u1 + 2 * nn * g * w / ms) / (g * ms) ≠ 0) :
    u1 / (2 * g) * (1 / (1 - 2 * nn * g ^ 2 * w / (u1 + 2 * nn * g * w / ms) / (g * ms)) - 1) = nn * w / ms := by
  field_simp
  ring

/-- The leading-order undulator edge ω′ lies below the recoil-free edge 2·nn·g²·w/u1 by exactly the fraction ω′/E of the latter. -/
theorem recoil_shift_fraction_eq_edge_over_beam_energy (g w nn ms u1 : ℝ) (hg : 0 < g) (hw : 0 < w) (hnn : 0 < nn) (hms : 0 < ms) (hu1 : 0 < u1) :
    1 - 2 * nn * g ^ 2 * w / (u1 + 2 * nn * g * w / ms) / (2 * nn * g ^ 2 * w / u1) = 2 * nn * g ^ 2 * w / (u1 + 2 * nn * g * w / ms) / (g * ms) := by
  field_simp
  ring

/-- The magnitude 3·u2/(4g²·u1) of the fractional edge correction for ω′ ≪ E, divided by the recoil fraction ω′/E evaluated at the recoil-free edge 2·nn·g²·w/u1, equals 3·u2·ms/(8·nn·g³·w). -/
theorem ratio_of_edge_correction_to_recoil (g w nn ms u1 u2 : ℝ) (hg : 0 < g) (hw : 0 < w) (hnn : 0 < nn) (hms : 0 < ms)
    (hu1 : 0 < u1) (hu2 : 0 < u2) :
    3 * u2 / (4 * g ^ 2 * u1) / (2 * nn * g ^ 2 * w / (u1 * g * ms)) = 3 * u2 * ms / (8 * nn * g ^ 3 * w) := by
  field_simp
  ring

end ComptonEdgesInALightWave
